import Mathlib

/-!
# Fermi level and activation energy of a compensating donor–acceptor pair

A donor of charge +a and an acceptor of charge −b, dilute, non-interacting and in equilibrium, pin a crystal's Fermi level by neutrality; free carriers are neglected. ED and EA are their formation energies with the Fermi level at the valence-band maximum (where m appears, the parts without m). Nd and Na are their site densities, t is Boltzmann's constant times temperature, and Qs is the activation energy of both concentrations. Forming a donor adds n1 atoms, and an acceptor n2, of a species with chemical potential m.

For lithium in ZnO, the donor is interstitial Li⁺ and the acceptor Li⁻ on a zinc site; EDl, EAl and Ql are their ED, EA and Qs. epD and epA are the parts of EDl and EAl without the chemical potentials mLi and mZn of lithium and zinc. gZ and gL are the free energies of ZnO and Li₂O per formula unit.
-/

open Real

namespace FermiLevelAndActivationEnergyOf

/-- At the Fermi level where the formation energies of donor and acceptor cross, the donor's formation energy equals the activation energy Qs. -/
theorem formation_energy_at_crossing_eq_activation_energy (a b ED EA Qs : ℝ) (ha : 0 < a) (hb : 0 < b) (hED : 0 < ED) (hEA : 0 < EA)
    (eQs : Qs = (b * ED + a * EA) / (a + b)) :
    ED + a * (EA - ED) / (a + b) = Qs := by
  subst eQs
  field_simp
  ring

/-- The derivative of the pinned Fermi level with respect to the chemical potential m is (n1 − n2)/(a + b). -/
theorem deriv_fermi_level_chemical_potential (a b Nd Na ED EA t n1 n2 m : ℝ) (ha : 0 < a) (hb : 0 < b) (hNd : 0 < Nd) (hNa : 0 < Na)
    (hED : 0 < ED) (hEA : 0 < EA) (ht : 0 < t) :
    deriv (fun m ↦ (EA - n2 * m - (ED - n1 * m) + t * log (a * Nd / (b * Na))) / (a + b)) m = (n1 - n2) / (a + b) := by
  have hder : HasDerivAt (fun m ↦ (EA - n2 * m - (ED - n1 * m) + t * log (a * Nd / (b * Na))) / (a + b)) _ m :=
    (((((hasDerivAt_id' _).const_mul n2).const_sub EA).fun_sub (((hasDerivAt_id' _).const_mul n1).const_sub ED)).add_const (t * log (a * Nd / (b * Na)))).div_const (a + b)
  rw [hder.deriv]
  ring

/-- The derivative of the activation energy with respect to the chemical potential m is −(b·n1 + a·n2)/(a + b). -/
theorem deriv_activation_energy_chemical_potential (a b ED EA n1 n2 m : ℝ) (ha : 0 < a) (hb : 0 < b) (hED : 0 < ED) (hEA : 0 < EA) :
    deriv (fun m ↦ (b * (ED - n1 * m) + a * (EA - n2 * m)) / (a + b)) m = (-(b * n1 + a * n2)) / (a + b) := by
  have hder : HasDerivAt (fun m ↦ (b * (ED - n1 * m) + a * (EA - n2 * m)) / (a + b)) _ m :=
    (((((hasDerivAt_id' _).const_mul n1).const_sub ED).const_mul b).fun_add ((((hasDerivAt_id' _).const_mul n2).const_sub EA).const_mul a)).div_const (a + b)
  rw [hder.deriv]
  ring

/-- For the lithium pair in ZnO, the Fermi level at which the two formation energies cross is (epA − epD + mZn)/2. The chemical potential of lithium cancels. -/
theorem lithium_pair_crossing_independent_of_lithium_potential (epD epA mLi mZn EAl EDl : ℝ) (eEAl : EAl = epA - mLi + mZn) (eEDl : EDl = epD - mLi) :
    (EAl - EDl) / 2 = (epA - epD + mZn) / 2 := by
  subst eEDl eEAl
  ring

/-- The activation energy of the lithium pair is half the sum of epA, epD and the zinc chemical potential, minus the lithium chemical potential. -/
theorem lithium_pair_activation_energy (epD epA mLi mZn EAl EDl Ql : ℝ) (eEAl : EAl = epA - mLi + mZn) (eEDl : EDl = epD - mLi)
    (eQl : Ql = (EDl + EAl) / 2) :
    Ql = (epA + epD + mZn) / 2 - mLi := by
  subst eQl eEDl eEAl
  ring

/-- With the lithium chemical potential set to its value in equilibrium with ZnO and Li₂O, (gL − gZ + mZn)/2, the activation energy of the lithium pair is (epA + epD + gZ − gL)/2. The zinc chemical potential cancels. -/
theorem lithium_pair_activation_energy_at_oxide_saturation (epD epA mZn gZ gL : ℝ) :
    (epD - (gL - gZ + mZn) / 2 + (epA - (gL - gZ + mZn) / 2 + mZn)) / 2 = (epA + epD + gZ - gL) / 2 := by
  ring

end FermiLevelAndActivationEnergyOf
